import Mathlib

/-!
# Pair generation and recombination in a silicon nanocrystal: complex balance and the excess electron number

An illuminated silicon nanocrystal is modelled as a well-mixed volume with n_e free electrons, n_h free holes and n_X bound pairs. Four mass-action reactions occur: generation ∅ → e + h at rate Gs, binding e + h → X at rate Bs·n_e·n_h, dissociation X → e + h at rate nus·n_X, and recombination X → ∅ at rate gs·n_X. The stationary law has parameters muS = Gs/gs, the mean of n_X, and lamS = Gs(nus + gs)/(Bs·gs), the mean of n_e·n_h; these expressions are premises.

The conserved excess electron number n_e − n_h is q, treated here as a positive real number. With pₘ the stationary probability of m free holes, the ratio R = p₁²/(p₀p₂) equals 2(q + 2)/(q + 1), which is taken as given. The variable r ranges over values of this ratio.
-/

open Real

namespace PairGenerationAndRecombinationInA

/-- For positive rate constants and the stated values of lamS and muS, the generation rate Gs plus the mean dissociation rate nus·muS equals the mean binding rate Bs·lamS. -/
theorem generation_plus_dissociation_eq_binding (Gs Bs nus gs lamS muS : ℝ) (hGs : 0 < Gs) (hBs : 0 < Bs) (hnus : 0 < nus) (hgs : 0 < gs)
    (elamS : lamS = Gs * (nus + gs) / (Bs * gs)) (emuS : muS = Gs / gs) :
    Gs + nus * muS = Bs * lamS := by
  subst emuS elamS
  field_simp
  ring

/-- For q > 0 and R = 2(q + 2)/(q + 1) with R ≠ 2, the excess electron number is recovered from the ratio as q = (4 − R)/(R − 2). -/
theorem excess_electron_number_from_hole_probability_ratio (q : ℝ) (hq : 0 < q) (hne : 2 * (q + 2) / (q + 1) - 2 ≠ 0) :
    (4 - 2 * (q + 2) / (q + 1)) / (2 * (q + 2) / (q + 1) - 2) = q := by
  field_simp
  ring

/-- For q > 0 and R = 2(q + 2)/(q + 1) with R ≠ 2, R times the derivative of the inferred excess electron number (4 − r)/(r − 2) with respect to r, taken at r = R, equals −(q + 1)(q + 2). -/
theorem sensitivity_of_excess_electron_number_to_log_ratio (q : ℝ) (hq : 0 < q) (hne : 2 * (q + 2) / (q + 1) - 2 ≠ 0) :
    2 * (q + 2) / (q + 1) * deriv (fun r ↦ (4 - r) / (r - 2)) (2 * (q + 2) / (q + 1)) = (-(q + 1)) * (q + 2) := by
  have hder : HasDerivAt (fun r ↦ (4 - r) / (r - 2)) _ (2 * (q + 2) / (q + 1)) :=
    ((hasDerivAt_id' _).const_sub 4).fun_div ((hasDerivAt_id' _).sub_const 2) (by positivity)
  rw [hder.deriv]
  field_simp
  ring

end PairGenerationAndRecombinationInA
